import Mathlib

/-!
# Centre of mass and a moment of inertia of a bent XY₂ molecule

A bent XY₂ molecule is treated as three point nuclei with two equal bonds. The nucleus X has mass mx, and each Y nucleus has mass my. The X–Y bond length is rr, and t is half the Y–X–Y bond angle. All four quantities are positive.

The z axis runs along the bisector of the bond angle, from X towards the Y nuclei. The y axis lies in the molecular plane, perpendicular to z. The origin is on the bisector at a distance zc from X, given as the premise zc = 2·my·rr·cos t / (mx + 2·my). Thus X has z coordinate −zc and each Y has z coordinate rr·cos t − zc. Since the nuclei lie in the yz plane, the squared distance of each from the y axis is the square of its z coordinate.
-/

open Real

namespace CentreOfMassAndAMoment

/-- With the origin at zc = 2·my·rr·cos t / (mx + 2·my) from X, the mass-weighted z coordinates of the three nuclei sum to zero. So zc is the position of the nuclear centre of mass along the bisector. -/
theorem mass_weighted_z_coordinates_sum_to_zero (mx my rr t zc : ℝ) (hmx : 0 < mx) (hmy : 0 < my) (hrr : 0 < rr) (ht : 0 < t)
    (ezc : zc = 2 * my * rr * cos t / (mx + 2 * my)) :
    mx * (-zc) + 2 * my * (rr * cos t - zc) = 0 := by
  subst ezc
  field_simp
  ring

/-- The moment of inertia about the in-plane axis through the centre of mass and perpendicular to the bisector, mx·zc² + 2·my·(rr·cos t − zc)², equals (2·mx·my / (mx + 2·my))·rr²·cos² t. -/
theorem moment_of_inertia_about_y_axis (mx my rr t zc : ℝ) (hmx : 0 < mx) (hmy : 0 < my) (hrr : 0 < rr) (ht : 0 < t)
    (ezc : zc = 2 * my * rr * cos t / (mx + 2 * my)) :
    mx * zc ^ 2 + 2 * my * (rr * cos t - zc) ^ 2 = 2 * mx * my / (mx + 2 * my) * rr ^ 2 * (cos t) ^ 2 := by
  subst ezc
  field_simp
  ring

end CentreOfMassAndAMoment
